import Mathlib

/-!
# Cell area of a replicated register array

A register array with R read ports and W write ports is built as k copies holding the same data. Each copy keeps all write ports, while the read ports are shared out among the copies. In the model, a cell is a square whose side, in wire pitches, is a constant a plus its number of ports, and only cells count towards the area. With b = a + W, the cell side without read ports, equal shares give the area per stored bit S(k) = k(b + R/k)², in square pitches. In the theorems b, R and k are positive real numbers. The symbol dl is the offset k − R/b of the number of copies from R/b. For a possibly uneven split over three copies, r1, r2 and r3 are the numbers of read ports of the individual copies, also taken as positive reals.
-/

open Real

namespace CellAreaOfAReplicatedRegister

/-- With the read ports shared equally among k copies, the area k(b + R/k)² equals kb² + 2bR + R²/k. -/
theorem area_expansion (b R k : ℝ) (hb : 0 < b) (hR : 0 < R) (hk : 0 < k) :
    k * (b + R / k) ^ 2 = k * b ^ 2 + 2 * b * R + R ^ 2 / k := by
  field_simp
  ring

/-- The derivative of the area with respect to the number of copies k, treated as continuous, is b² − R²/k². -/
theorem area_deriv_wrt_copies (b R k : ℝ) (hb : 0 < b) (hR : 0 < R) (hk : 0 < k) :
    deriv (fun k ↦ k * (b + R / k) ^ 2) k = b ^ 2 - R ^ 2 / k ^ 2 := by
  have hder : HasDerivAt (fun k ↦ k * (b + R / k) ^ 2) _ k :=
    (hasDerivAt_id' _).fun_mul ((((hasDerivAt_const _ R).fun_div (hasDerivAt_id' _) (by positivity)).const_add b).fun_pow 2)
  rw [hder.deriv]
  grind

/-- The area of k copies with equal shares exceeds 4bR by (kb − R)²/k. -/
theorem excess_area_eq_square_div_copies (b R k : ℝ) (hb : 0 < b) (hR : 0 < R) (hk : 0 < k) :
    k * (b + R / k) ^ 2 - 4 * b * R = (k * b - R) ^ 2 / k := by
  field_simp
  ring

/-- At k = R/b + dl copies with dl > 0, the area exceeds 4bR by b²·dl²/(R/b + dl). -/
theorem excess_area_at_positive_offset (b R dl : ℝ) (hb : 0 < b) (hR : 0 < R) (hdl : 0 < dl) :
    (R / b + dl) * (b + R / (R / b + dl)) ^ 2 - 4 * b * R = b ^ 2 * dl ^ 2 / (R / b + dl) := by
  field_simp
  ring

/-- The factor b²/(R/b + dl), which multiplies dl² in the excess area, has derivative −(b³/R)(b/R) with respect to dl at dl = 0. -/
theorem excess_area_factor_deriv_at_zero_offset (b R : ℝ) (hb : 0 < b) (hR : 0 < R) (hne : R / b + 0 ≠ 0) :
    deriv (fun dl ↦ b ^ 2 / (R / b + dl)) 0 = (-(b ^ 3 / R)) * (b / R) := by
  have hder : HasDerivAt (fun dl ↦ b ^ 2 / (R / b + dl)) _ 0 :=
    (hasDerivAt_const _ (b ^ 2)).fun_div ((hasDerivAt_id' _).const_add (R / b)) (by positivity)
  rw [hder.deriv]
  field_simp
  ring

/-- The area of three copies with r1, r2 and r3 read ports equals the area for an equal split of the same total, plus the sum of the squared deviations of r1, r2 and r3 from their mean. -/
theorem uneven_split_area_three_copies (b r1 r2 r3 : ℝ) (hb : 0 < b) (hr1 : 0 < r1) (hr2 : 0 < r2) (hr3 : 0 < r3) :
    (b + r1) ^ 2 + (b + r2) ^ 2 + (b + r3) ^ 2 = 3 * (b + (r1 + r2 + r3) / 3) ^ 2 + (r1 - (r1 + r2 + r3) / 3) ^ 2 + (r2 - (r1 + r2 + r3) / 3) ^ 2 + (r3 - (r1 + r2 + r3) / 3) ^ 2 := by
  ring

/-- Going from k to k + 1 copies, with equal shares of read ports in both cases, changes the area by b² − R²/(k(k + 1)). -/
theorem area_change_on_adding_one_copy (b R k : ℝ) (hb : 0 < b) (hR : 0 < R) (hk : 0 < k) :
    (k + 1) * (b + R / (k + 1)) ^ 2 - k * (b + R / k) ^ 2 = b ^ 2 - R ^ 2 / (k * (k + 1)) := by
  field_simp
  ring

end CellAreaOfAReplicatedRegister
